import Mathlib

/-!
# Heat spreading in a silicon-on-insulator film: steps toward bounds on the thermal resistance

A silicon film (thickness ts, thermal conductivity ks), unbounded along x, lies on an insulator (thickness tb, conductivity kb) above an ideal heat sink; other surfaces are insulated. Depth z runs from the film's top. A transistor steadily releases heat at x = 0, uniformly over the film's width and thickness. The thermal resistance, the thickness-averaged film temperature rise there per unit power, is proportional to ∫₀^∞ D/((1+D)·q²) dq, where q is the wavenumber along x and D = q·ts·coth(q·ts) − 1 + (ks/kb)·q·ts·tanh(q·tb). Dlo and Dhi are lower and upper bounds on D, derived from 1 ≤ u·coth(u) ≤ 1+u²/3 for u > 0. Hq is the insulator's conductance per area at wavenumber q. The temperature's lateral decay length is lam = √(ks·ts·tb/kb) in the thin-film model (film bottom at the thickness-averaged temperature, insulator conducting only vertically).
-/

open Real

namespace HeatSpreadingInASiliconOn

/-- For the linear temperature profile (ts + tb − z)/tb, which has unit rise at the top of the insulator and vanishes at the sink, the downward heat flux given by Fourier's law is kb/tb. -/
theorem linear_profile_flux_per_temperature_rise (z kb ts tb : ℝ) (hz : 0 < z) (hkb : 0 < kb) (hts : 0 < ts) (htb : 0 < tb) :
    (-kb) * deriv (fun z ↦ (ts + tb - z) / tb) z = kb / tb := by
  have hder : HasDerivAt (fun z ↦ (ts + tb - z) / tb) _ z :=
    ((hasDerivAt_id' _).const_sub (ts + tb)).div_const tb
  rw [hder.deriv]
  ring

/-- For the temperature profile sinh(q·(ts + tb − z)) in the insulator, the ratio of the downward heat flux to the temperature rise at the interface z = ts equals Hq = kb·q/tanh(q·tb). -/
theorem sinh_profile_flux_to_temperature_ratio_at_interface (q kb ts tb Hq : ℝ) (hq : 0 < q) (hkb : 0 < kb) (hts : 0 < ts) (htb : 0 < tb)
    (hne : sinh (q * (ts + tb - ts)) ≠ 0) (eHq : Hq = kb * q / tanh (q * tb)) :
    (-kb) * deriv (fun z ↦ sinh (q * (ts + tb - z))) ts / sinh (q * (ts + tb - ts)) = Hq := by
  subst eHq
  have hder : HasDerivAt (fun z ↦ sinh (q * (ts + tb - z))) _ ts :=
    (((hasDerivAt_id' _).const_sub (ts + tb)).const_mul q).sinh
  rw [hder.deriv]
  simp only [Real.sinh_eq, Real.cosh_eq, Real.tanh_eq_sinh_div_cosh]
  field_simp
  ring

/-- For u > 0, the derivative of u·cosh(u) − sinh(u) with respect to u is u·sinh(u). -/
theorem deriv_mul_cosh_sub_sinh (u : ℝ) (hu : 0 < u) :
    deriv (fun u ↦ u * cosh u - sinh u) u = u * sinh u := by
  have hder : HasDerivAt (fun u ↦ u * cosh u - sinh u) _ u :=
    ((hasDerivAt_id' _).fun_mul (hasDerivAt_id' _).cosh).fun_sub (hasDerivAt_id' _).sinh
  rw [hder.deriv]
  ring

/-- With Dlo = q²·lam²/(1 + q²·tb²/3) in place of D, the resistance integrand D/((1 + D)·q²) equals lam²/(1 + q²·(lam² + tb²/3)). -/
theorem resistance_integrand_at_lower_bound (q ks kb ts tb lam Dlo : ℝ) (hq : 0 < q) (hks : 0 < ks) (hkb : 0 < kb) (hts : 0 < ts)
    (htb : 0 < tb) (elam : lam = √(ks * ts * tb / kb))
    (eDlo : Dlo = q ^ 2 * lam ^ 2 / (1 + q ^ 2 * tb ^ 2 / 3)) :
    Dlo / ((1 + Dlo) * q ^ 2) = lam ^ 2 / (1 + q ^ 2 * (lam ^ 2 + tb ^ 2 / 3)) := by
  subst eDlo elam
  field_simp
  ring

/-- With Dhi = q²·(lam² + ts²/3) in place of D, the resistance integrand D/((1 + D)·q²) equals (lam² + ts²/3)/(1 + q²·(lam² + ts²/3)). -/
theorem resistance_integrand_at_upper_bound (q ks kb ts tb lam Dhi : ℝ) (hq : 0 < q) (hks : 0 < ks) (hkb : 0 < kb) (hts : 0 < ts)
    (htb : 0 < tb) (elam : lam = √(ks * ts * tb / kb))
    (eDhi : Dhi = q ^ 2 * (lam ^ 2 + ts ^ 2 / 3)) :
    Dhi / ((1 + Dhi) * q ^ 2) = (lam ^ 2 + ts ^ 2 / 3) / (1 + q ^ 2 * (lam ^ 2 + ts ^ 2 / 3)) := by
  subst eDhi elam
  field_simp

end HeatSpreadingInASiliconOn
